import Mathlib

/-!
# Oxygen dose on bare SiGe with coverage-dependent sticking

Bare SiGe, initially clean, takes up O₂ from residual gas. Each molecule dissociates and fills two sites; all sites are alike, and oxygen neither desorbs nor moves below the surface. With Q molecules taken up per unit area and nn sites per unit area, the coverage is θ = 2Q/nn. Sticking requires two empty neighbouring sites, assumed independently occupied, so the sticking probability is s = s₀(1 − θ)².

The variable y is the dose Q₀, in molecules per unit area, that would be collected if s kept its clean-surface value s₀. The variable z = 2y/nn is the coverage θ₀ that this constant-sticking dose predicts. Dividing the true uptake rate by the constant-sticking rate gives dQ/dy = (1 − 2Q/nn)². The closed solution is Q = y/(1 + 2y/nn), so Q/y = 1/(1 + z).
-/

open Real

namespace OxygenDoseOnBareSigeWith

/-- For positive constant-sticking dose y and site density nn, the dose Q = y/(1 + 2y/nn) satisfies the uptake equation dQ/dy = (1 − 2Q/nn)². -/
theorem closed_dose_satisfies_two_site_uptake_equation (y nn : ℝ) (hy : 0 < y) (hnn : 0 < nn) :
    deriv (fun y ↦ y / (1 + 2 * y / nn)) y = (1 - 2 * (y / (1 + 2 * y / nn)) / nn) ^ 2 := by
  have hder : HasDerivAt (fun y ↦ y / (1 + 2 * y / nn)) _ y :=
    (hasDerivAt_id' _).fun_div ((((hasDerivAt_id' _).const_mul 2).div_const nn).const_add 1) (by positivity)
  rw [hder.deriv]
  field_simp
  ring

/-- For positive predicted coverage z, the ratio 1/(1 + z) of the closed-solution dose to the constant-sticking dose equals the first-order value 1 − z plus the remainder z²/(1 + z). -/
theorem dose_ratio_eq_first_order_plus_remainder (z : ℝ) (hz : 0 < z) :
    1 / (1 + z) = 1 - z + z ^ 2 / (1 + z) := by
  field_simp
  ring

end OxygenDoseOnBareSigeWith
